import Mathlib

/-!
# Hydrogen damage front in a ferroelectric stripe behind a leaking barrier

Hydrogen enters an initially hydrogen-free ferroelectric stripe of width ws through both sidewalls, diffuses with diffusivity Ds and is captured irreversibly by immobile traps of density Ns. Constant surroundings set the equilibrium mobile concentration cs. Each sidewall carries a barrier that stores no hydrogen, with thickness ds, diffusivity Dbs and partition coefficient Ks (barrier over ferroelectric). The length ls = Ds·ds/(Ks·Dbs) is the ferroelectric width with the barrier's diffusion resistance. Time is t, and x is depth from the edge. Exposure is the time integral of the mobile concentration. For fast trapping and cs ≪ Ns, the model has traps filled up to a sharp front at depth sfront (also sf), equal to √(ls² + 2·Ds·cs·t/Ns) − ls until the fronts meet. For a finite capture rate, vv is exposure times the capture coefficient. All quantities are positive.
-/

open Real

namespace HydrogenDamageFrontInAFerroelectric

/-- The front depth sfront = √(ls² + 2·Ds·cs·t/Ns) − ls grows at the rate Ds·cs/(Ns·(sfront + ls)). -/
theorem front_speed (t Ds cs Ns ls sfront : ℝ) (ht : 0 < t) (hDs : 0 < Ds) (hcs : 0 < cs) (hNs : 0 < Ns)
    (hls : 0 < ls) (hne : Ns * (sfront + ls) ≠ 0)
    (esfront : sfront = √(ls ^ 2 + 2 * Ds * cs * t / Ns) - ls) :
    deriv (fun t ↦ √(ls ^ 2 + 2 * Ds * cs * t / Ns) - ls) t = Ds * cs / (Ns * (sfront + ls)) := by
  subst esfront
  have hder : HasDerivAt (fun t ↦ √(ls ^ 2 + 2 * Ds * cs * t / Ns) - ls) _ t :=
    (((((hasDerivAt_id' _).const_mul (2 * Ds * cs)).div_const Ns).const_add (ls ^ 2)).sqrt (by positivity)).sub_const ls
  rw [hder.deriv]
  ring

/-- At fixed depth x, the time derivative of Ns·(sfront − x)²/(2·Ds), the expression for the exposure behind the moving front, is the linear concentration profile cs·(sfront − x)/(sfront + ls). -/
theorem exposure_time_derivative_eq_linear_profile (x t Ds cs Ns ls sfront : ℝ) (hx : 0 < x) (ht : 0 < t) (hDs : 0 < Ds) (hcs : 0 < cs)
    (hNs : 0 < Ns) (hls : 0 < ls) (hne : sfront + ls ≠ 0)
    (esfront : sfront = √(ls ^ 2 + 2 * Ds * cs * t / Ns) - ls) :
    deriv (fun t ↦ Ns * (√(ls ^ 2 + 2 * Ds * cs * t / Ns) - ls - x) ^ 2 / (2 * Ds)) t = cs * (sfront - x) / (sfront + ls) := by
  subst esfront
  have hder : HasDerivAt (fun t ↦ Ns * (√(ls ^ 2 + 2 * Ds * cs * t / Ns) - ls - x) ^ 2 / (2 * Ds)) _ t :=
    (((((((((hasDerivAt_id' _).const_mul (2 * Ds * cs)).div_const Ns).const_add (ls ^ 2)).sqrt (by positivity)).sub_const ls).sub_const x).fun_pow 2).const_mul Ns).div_const (2 * Ds)
  rw [hder.deriv]
  grind

/-- The trap density Ns times the front speed equals the Fick flux of the linear profile cs·(sfront − x)/(sfront + ls), that is, −Ds times its derivative with respect to x. -/
theorem trap_filling_rate_eq_diffusive_flux (x t Ds cs Ns ls : ℝ) (hx : 0 < x) (ht : 0 < t) (hDs : 0 < Ds) (hcs : 0 < cs)
    (hNs : 0 < Ns) (hls : 0 < ls) (hne : √(ls ^ 2 + 2 * Ds * cs * t / Ns) - ls + ls ≠ 0) :
    Ns * deriv (fun t ↦ √(ls ^ 2 + 2 * Ds * cs * t / Ns) - ls) t = (-Ds) * deriv (fun x ↦ cs * (√(ls ^ 2 + 2 * Ds * cs * t / Ns) - ls - x) / (√(ls ^ 2 + 2 * Ds * cs * t / Ns) - ls + ls)) x := by
  have hder1 : HasDerivAt (fun t ↦ √(ls ^ 2 + 2 * Ds * cs * t / Ns) - ls) _ t :=
    (((((hasDerivAt_id' _).const_mul (2 * Ds * cs)).div_const Ns).const_add (ls ^ 2)).sqrt (by positivity)).sub_const ls
  have hder2 : HasDerivAt (fun x ↦ cs * (√(ls ^ 2 + 2 * Ds * cs * t / Ns) - ls - x) / (√(ls ^ 2 + 2 * Ds * cs * t / Ns) - ls + ls)) _ x :=
    (((hasDerivAt_id' _).const_sub (√(ls ^ 2 + 2 * Ds * cs * t / Ns) - ls)).const_mul cs).div_const (√(ls ^ 2 + 2 * Ds * cs * t / Ns) - ls + ls)
  rw [hder1.deriv, hder2.deriv]
  grind

/-- With ls = Ds·ds/(Ks·Dbs) and the edge concentration cs·sf/(sf + ls), the flux through the barrier equals Ds·cs/(sf + ls), the flux through the barrier and the damaged layer in series. -/
theorem barrier_flux_eq_series_flux (Ds cs sf ds Ks Dbs : ℝ) (hDs : 0 < Ds) (hcs : 0 < cs) (hsf : 0 < sf) (hds : 0 < ds)
    (hKs : 0 < Ks) (hDbs : 0 < Dbs) :
    Ks * Dbs / ds * (cs - cs * sf / (sf + Ds * ds / (Ks * Dbs))) = Ds * cs / (sf + Ds * ds / (Ks * Dbs)) := by
  field_simp
  ring

/-- For positive scaled exposure vv, the derivative of vv − 1 + exp(−vv) with respect to vv is 1 − exp(−vv), the expression for the fraction of filled traps at a finite capture rate. -/
theorem exposure_function_derivative_eq_filled_fraction (vv : ℝ) (hvv : 0 < vv) :
    deriv (fun vv ↦ vv - 1 + exp (-vv)) vv = 1 - exp (-vv) := by
  have hder : HasDerivAt (fun vv ↦ vv - 1 + exp (-vv)) _ vv :=
    ((hasDerivAt_id' _).sub_const 1).fun_add (hasDerivAt_id' _).fun_neg.exp
  rw [hder.deriv]
  ring

/-- The expression for the time at which the fronts meet, the bare-edge time Ns·ws²/(8·Ds·cs) multiplied by 1 + 4·ls/ws with ls = Ds·ds/(Ks·Dbs), equals the bare-edge time plus the barrier term Ns·ws·ds/(2·Ks·Dbs·cs). -/
theorem meeting_time_eq_bare_edge_time_plus_barrier_term (Ds cs Ns ws ds Ks Dbs : ℝ) (hDs : 0 < Ds) (hcs : 0 < cs) (hNs : 0 < Ns) (hws : 0 < ws)
    (hds : 0 < ds) (hKs : 0 < Ks) (hDbs : 0 < Dbs) :
    Ns * ws ^ 2 / (8 * Ds * cs) * (1 + 4 * (Ds * ds / (Ks * Dbs)) / ws) = Ns * ws ^ 2 / (8 * Ds * cs) + Ns * ws * ds / (2 * Ks * Dbs * cs) := by
  field_simp
  ring

end HydrogenDamageFrontInAFerroelectric
